import Mathlib

/-!
# Vibrational relaxation of harmonic oscillators in a heat bath

Dilute harmonic oscillators (quantum ħω) relax through binary collisions in a bath at temperature T. The coupling is linear in the displacement and treated in first order. Level n goes to n−1 at rate nγ and to n+1 at rate (n+1)γ·xs, where γ is the 1→0 rate and xs = exp(−ħω/(k_B·T)).

The first three theorems concern an instant when only levels 0 to 3 are occupied, with populations Pₙ equal to 1−pa−pb−pc, pa, pb, pc. dP0,…,dP4 are the master-equation derivatives (1/γ)dPₙ/dt. Gpol is the generating function G = ΣPₙ·zvⁿ in the variable zv, and dG is (1/γ)∂G/∂t.

In the last theorem all oscillators start in level 1. Here uv = exp(−t/τ) with 1/τ = γ(1−xs), and bb = (1−uv)·xs/(1−xs). The generating-function solution, taken as given, yields the mean quantum number bb+uv and the ground-level population (1−uv/(1+bb))/(1+bb).
-/

open Real

namespace VibrationalRelaxationOfHarmonicOscillatorsIn

/-- At an instant when only levels 0 to 3 are occupied, the rates of change of the populations of levels 0 to 4 sum to zero. -/
theorem total_population_rate_zero_four_occupied_levels (xs pa pb pc dP0 dP1 dP2 dP3 dP4 : ℝ) (hxs : 0 < xs) (hpa : 0 < pa) (hpb : 0 < pb)
    (hpc : 0 < pc) (edP0 : dP0 = pa - xs * (1 - pa - pb - pc))
    (edP1 : dP1 = 2 * pb + xs * (1 - pa - pb - pc) - pa - 2 * xs * pa)
    (edP2 : dP2 = 3 * pc + 2 * xs * pa - 2 * pb - 3 * xs * pb)
    (edP3 : dP3 = 3 * xs * pb - 3 * pc - 4 * xs * pc) (edP4 : dP4 = 4 * xs * pc) :
    dP0 + dP1 + dP2 + dP3 + dP4 = 0 := by
  subst edP4 edP3 edP2 edP1 edP0
  ring

/-- At an instant when only levels 0 to 3 are occupied, and for xs ≠ 1, the mean quantum number n̄ = pa + 2pb + 3pc changes at the rate γ(1−xs)(n_eq − n̄), where n_eq = xs/(1−xs) is its equilibrium value. -/
theorem mean_quantum_number_rate_four_occupied_levels (xs pa pb pc dP1 dP2 dP3 dP4 : ℝ) (hxs : 0 < xs) (hpa : 0 < pa) (hpb : 0 < pb)
    (hpc : 0 < pc) (hne : 1 - xs ≠ 0)
    (edP1 : dP1 = 2 * pb + xs * (1 - pa - pb - pc) - pa - 2 * xs * pa)
    (edP2 : dP2 = 3 * pc + 2 * xs * pa - 2 * pb - 3 * xs * pb)
    (edP3 : dP3 = 3 * xs * pb - 3 * pc - 4 * xs * pc) (edP4 : dP4 = 4 * xs * pc) :
    dP1 + 2 * dP2 + 3 * dP3 + 4 * dP4 = (1 - xs) * (xs / (1 - xs) - (pa + 2 * pb + 3 * pc)) := by
  subst edP4 edP3 edP2 edP1
  field_simp
  ring

/-- At an instant when only levels 0 to 3 are occupied, the master equation gives (1/γ)∂G/∂t = (zv−1)[(xs·zv−1)∂G/∂zv + xs·G] for the generating function at zv > 0. -/
theorem generating_function_rate_four_occupied_levels (xs zv pa pb pc Gpol dP0 dP1 dP2 dP3 dP4 dG : ℝ) (hxs : 0 < xs) (hzv : 0 < zv)
    (hpa : 0 < pa) (hpb : 0 < pb) (hpc : 0 < pc)
    (eGpol : Gpol = 1 - pa - pb - pc + pa * zv + pb * zv ^ 2 + pc * zv ^ 3)
    (edP0 : dP0 = pa - xs * (1 - pa - pb - pc))
    (edP1 : dP1 = 2 * pb + xs * (1 - pa - pb - pc) - pa - 2 * xs * pa)
    (edP2 : dP2 = 3 * pc + 2 * xs * pa - 2 * pb - 3 * xs * pb)
    (edP3 : dP3 = 3 * xs * pb - 3 * pc - 4 * xs * pc) (edP4 : dP4 = 4 * xs * pc)
    (edG : dG = dP0 + dP1 * zv + dP2 * zv ^ 2 + dP3 * zv ^ 3 + dP4 * zv ^ 4) :
    dG = (zv - 1) * ((xs * zv - 1) * deriv (fun zv ↦ 1 - pa - pb - pc + pa * zv + pb * zv ^ 2 + pc * zv ^ 3) zv + xs * Gpol) := by
  subst edG edP4 edP3 edP2 edP1 edP0 eGpol
  have hder : HasDerivAt (fun zv ↦ 1 - pa - pb - pc + pa * zv + pb * zv ^ 2 + pc * zv ^ 3) _ zv :=
    ((((hasDerivAt_id' _).const_mul pa).const_add (1 - pa - pb - pc)).fun_add (((hasDerivAt_id' _).fun_pow 2).const_mul pb)).fun_add (((hasDerivAt_id' _).fun_pow 3).const_mul pc)
  rw [hder.deriv]
  ring

/-- The expression for the ground-level population after a start in level 1 equals 1/(1+bb+uv), the Boltzmann value for the same mean quantum number, times the factor 1 − uv²/(1+bb)². -/
theorem ground_population_from_level_one_as_boltzmann_value_times_factor (bb uv : ℝ) (hbb : 0 < bb) (huv : 0 < uv) :
    (1 - uv / (1 + bb)) / (1 + bb) = (1 - uv ^ 2 / (1 + bb) ^ 2) / (1 + bb + uv) := by
  field_simp
  ring

end VibrationalRelaxationOfHarmonicOscillatorsIn
